import Mathlib

/-!
# Layer limit of a vertical DRAM bitline from charge sharing

A vertical DRAM bitline crosses nl layers (treated as real). Its capacitance is Cf + nl·cl, with Cf fixed and cl added per layer. Precharged to half the supply voltage Vd, it shares charge with one cell of storage capacitance Cs holding Vd or 0. With constant capacitances and no leakage, the settled signal, taken as given, is sig = (Vd/2)·Cs/(Cs + Cf + nl·cl). The required signal is sr, and the layer limit is lim = (Cs·(Vd/(2·sr) − 1) − Cf)/cl. If a stored one has lost the voltage dl, Vd/2 − dl replaces Vd/2 in its signal.

At fixed geometry, cl = cdry + kap·cvac, where kap is the spacer's relative permittivity, kap·cvac the capacitance through the spacer and cdry the remainder; cvac and cdry are independent of kap. Another spacer has relative permittivity rr·kap.
-/

open Real

namespace LayerLimitOfAVerticalDram

/-- The derivative of the reciprocal settled signal with respect to the number of layers is the constant 2·cl/(Vd·Cs). -/
theorem reciprocal_signal_slope_in_layer_number (Vd Cs Cf cl nl : ℝ) (hVd : 0 < Vd) (hCs : 0 < Cs) (hCf : 0 < Cf) (hcl : 0 < cl)
    (hnl : 0 < nl) :
    deriv (fun nl ↦ 1 / (Vd / 2 * Cs / (Cs + Cf + nl * cl))) nl = 2 * cl / (Vd * Cs) := by
  have hder : HasDerivAt (fun nl ↦ 1 / (Vd / 2 * Cs / (Cs + Cf + nl * cl))) _ nl :=
    (hasDerivAt_const _ 1).fun_div ((hasDerivAt_const _ (Vd / 2 * Cs)).fun_div (((hasDerivAt_id' _).mul_const cl).const_add (Cs + Cf)) (by positivity)) (by positivity)
  rw [hder.deriv]
  field_simp
  ring

/-- Going from nl to nl + 1 layers lowers the settled signal by (Vd/2)·Cs·cl divided by the product of the total capacitances of cell and bitline for the two stacks. -/
theorem signal_drop_per_added_layer (Vd Cs Cf cl nl sig : ℝ) (hVd : 0 < Vd) (hCs : 0 < Cs) (hCf : 0 < Cf) (hcl : 0 < cl)
    (hnl : 0 < nl) (esig : sig = Vd / 2 * Cs / (Cs + Cf + nl * cl)) :
    sig - Vd / 2 * Cs / (Cs + Cf + (nl + 1) * cl) = Vd / 2 * Cs * cl / ((Cs + Cf + nl * cl) * (Cs + Cf + (nl + 1) * cl)) := by
  subst esig
  field_simp
  ring

/-- When the number of layers is set to the real-valued limit lim, the settled signal of a full-level cell equals the required signal sr. -/
theorem signal_at_layer_limit_equals_required_signal (Vd Cs Cf cl sr lim : ℝ) (hVd : 0 < Vd) (hCs : 0 < Cs) (hCf : 0 < Cf) (hcl : 0 < cl)
    (hsr : 0 < sr) (hne : Cs + Cf + lim * cl ≠ 0)
    (elim : lim = (Cs * (Vd / (2 * sr) - 1) - Cf) / cl) :
    Vd / 2 * Cs / (Cs + Cf + lim * cl) = sr := by
  subst elim
  grind

/-- The derivative of the layer limit with respect to the storage capacitance Cs is (Vd/(2·sr) − 1)/cl. -/
theorem layer_limit_derivative_in_storage_capacitance (Vd Cs Cf cl sr : ℝ) (hVd : 0 < Vd) (hCs : 0 < Cs) (hCf : 0 < Cf) (hcl : 0 < cl)
    (hsr : 0 < sr) :
    deriv (fun Cs ↦ (Cs * (Vd / (2 * sr) - 1) - Cf) / cl) Cs = (Vd / (2 * sr) - 1) / cl := by
  have hder : HasDerivAt (fun Cs ↦ (Cs * (Vd / (2 * sr) - 1) - Cf) / cl) _ Cs :=
    (((hasDerivAt_id' _).mul_const (Vd / (2 * sr) - 1)).sub_const Cf).div_const cl
  rw [hder.deriv]
  ring

/-- The derivative of the layer limit with respect to the required signal sr is −Cs·Vd/(2·sr²·cl). -/
theorem layer_limit_derivative_in_required_signal (Vd Cs Cf cl sr : ℝ) (hVd : 0 < Vd) (hCs : 0 < Cs) (hCf : 0 < Cf) (hcl : 0 < cl)
    (hsr : 0 < sr) :
    deriv (fun sr ↦ (Cs * (Vd / (2 * sr) - 1) - Cf) / cl) sr = (-Cs) * Vd / (2 * sr ^ 2 * cl) := by
  have hder : HasDerivAt (fun sr ↦ (Cs * (Vd / (2 * sr) - 1) - Cf) / cl) _ sr :=
    (((((hasDerivAt_const _ Vd).fun_div ((hasDerivAt_id' _).const_mul 2) (by positivity)).sub_const 1).const_mul Cs).sub_const Cf).div_const cl
  rw [hder.deriv]
  ring

/-- Multiplying the spacer's permittivity by rr multiplies the capacitance per layer by 1 + f·(rr − 1), where f = kap·cvac/(cdry + kap·cvac) is the original spacer's share of that capacitance. -/
theorem layer_capacitance_under_spacer_permittivity_scaling (kap cdry cvac rr : ℝ) (hkap : 0 < kap) (hcdry : 0 < cdry) (hcvac : 0 < cvac)
    (hrr : 0 < rr) :
    cdry + rr * kap * cvac = (cdry + kap * cvac) * (1 + kap * cvac / (cdry + kap * cvac) * (rr - 1)) := by
  field_simp
  ring

/-- For a stored one that has lost the voltage dl, the settled signal equals the required signal sr at lim − Cs·dl/(sr·cl) layers, provided the total capacitance of cell and bitline is nonzero there. -/
theorem signal_after_level_loss_equals_required_at_reduced_limit (Vd Cs Cf cl sr dl lim : ℝ) (hVd : 0 < Vd) (hCs : 0 < Cs) (hCf : 0 < Cf) (hcl : 0 < cl)
    (hsr : 0 < sr) (hdl : 0 < dl) (hne : Cs + Cf + (lim - Cs * dl / (sr * cl)) * cl ≠ 0)
    (elim : lim = (Cs * (Vd / (2 * sr) - 1) - Cf) / cl) :
    (Vd / 2 - dl) * Cs / (Cs + Cf + (lim - Cs * dl / (sr * cl)) * cl) = sr := by
  subst elim
  grind

end LayerLimitOfAVerticalDram
